import Mathlib

/-!
# Renormalisation flow of the 120° state on SO(3) compared with the flow on spheres

Classical spins on antiferromagnetic triangular layers form a 120° state with order-parameter manifold SO(3). Twists about axes in the spin plane have stiffness ρ₁, and twists about its normal have ρ₃. The couplings are t = k_BT/(2πρ₁) and r = ρ₃/ρ₁. The dimension is 2+ε (ep is ε), and ℓ is the logarithm of the length scale. The premises are the two-loop flows for smooth, vortex-free fields at weak coupling:

dt/dℓ = −εt + (1−r/2)t² + (1−3r/2+5r²/8)t³,
dr/dℓ = r(1−r)t[1+(1−r/2)t].

For comparison, a field on the sphere S^(N−1), with 1/u times the unit metric, obeys

du/dℓ = −εu + (N−2)(u²+u³).

The symbol nn is N−2, and tstar is the positive fixed-point value of t at r = 1. The symbols bt1 and br1 are dt/dℓ and dr/dℓ at one loop for a single layer (ε = 0).
-/

open Real

namespace RenormalisationFlowOfTheStateOn

/-- For N > 2, the sphere's fixed-point coupling u* = (√(1 + 4ε/(N−2)) − 1)/2 has derivative 1/(N−2) with respect to ε at ε = 0. -/
theorem sphere_fixed_point_slope_at_zero_epsilon (nn : ℝ) (hnn : 0 < nn) :
    deriv (fun ep ↦ (√(1 + 4 * ep / nn) - 1) / 2) 0 = 1 / nn := by
  have hder : HasDerivAt (fun ep ↦ (√(1 + 4 * ep / nn) - 1) / 2) _ 0 :=
    ((((((hasDerivAt_id' _).const_mul 4).div_const nn).const_add 1).sqrt (by positivity)).sub_const 1).div_const 2
  rw [hder.deriv]
  simp
  ring

/-- For ε > 0, the coupling t* = 2(√(1 + 2ε) − 1) satisfies t*/2 + t*²/8 = ε, the condition for a nonzero fixed point of the two-loop flow of t at r = 1. -/
theorem tstar_solves_equal_stiffness_fixed_point_condition (ep tstar : ℝ) (hep : 0 < ep) (etstar : tstar = 2 * (√(1 + 2 * ep) - 1)) :
    tstar / 2 + tstar ^ 2 / 8 = ep := by
  subst etstar
  grind

/-- For a single layer at one loop, the reduced stiffness C = r/t = 2πρ₃/(k_BT) changes at the rate (∂C/∂t)·dt/dℓ + (∂C/∂r)·dr/dℓ = −r²/2. -/
theorem one_loop_flow_of_normal_axis_stiffness (t r br1 bt1 : ℝ) (ht : 0 < t) (hr : 0 < r) (ebr1 : br1 = r * (1 - r) * t)
    (ebt1 : bt1 = (1 - r / 2) * t ^ 2) :
    deriv (fun t ↦ r / t) t * bt1 + deriv (fun r ↦ r / t) r * br1 = (-r ^ 2) / 2 := by
  subst ebt1 ebr1
  have hder1 : HasDerivAt (fun t ↦ r / t) _ t :=
    (hasDerivAt_const _ r).fun_div (hasDerivAt_id' _) (by positivity)
  have hder2 : HasDerivAt (fun r ↦ r / t) _ r :=
    (hasDerivAt_id' _).div_const t
  rw [hder1.deriv, hder2.deriv]
  field_simp
  ring

end RenormalisationFlowOfTheStateOn
